import Mathlib

/-!
# Parallel-plate electrostatic relay: closing conditions and source energy

A relay's armature starts from rest at x = 0 and is pulled toward a contact at x_c by a constant gate voltage Vv, against a linear spring of constant k. The gate is a parallel-plate capacitor with open gap g > x_c and open capacitance C_off.

The variable y is the reduced displacement x/g, or the reduced contact travel x_c/g where stated. The reduced capacitance is C/C_off = 1/(1 − y). In units with C_off = g = 1, the gate charge is Q = Vv/(1 − y) and the surface-stress force is Q²/2.

With drive parameter p = C_off·Vv²/(kg²), closing requires p·(1/(1 − y) − 1) ≥ y² along the travel by energy conservation. Inertia-free motion requires p·d/dy[1/(1 − y)] ≥ 2y by force balance. During the stroke the source supplies W = Vv²·(C(x_c) − C_off).
-/

open Real

namespace ParallelPlateElectrostaticRelayClosingConditions

/-- For the parallel-plate gate in reduced units, the voltage times the derivative of the charge Q = Vv/(1 − y) with respect to y equals twice the surface-stress force Q²/2. -/
theorem voltage_times_charge_slope_eq_twice_force (Vv y : ℝ) (hVv : 0 < Vv) (hy : 0 < y) (hne : 1 - y ≠ 0) :
    Vv * deriv (fun y ↦ Vv / (1 - y)) y = 2 * (Vv / (1 - y)) ^ 2 / 2 := by
  have hder : HasDerivAt (fun y ↦ Vv / (1 - y)) _ y :=
    (hasDerivAt_const _ Vv).fun_div ((hasDerivAt_id' _).const_sub 1) hne
  rw [hder.deriv]
  field_simp
  ring

/-- With y the reduced contact travel, the rise in reduced capacitance divided by y², which is W/(k·x_c²) per unit of p, equals 1/(y(1 − y)). -/
theorem stroke_energy_per_drive_parameter (y : ℝ) (hy : 0 < y) (hne : 1 - y ≠ 0) (hne1 : y * (1 - y) ≠ 0) :
    (1 / (1 - y) - 1) / y ^ 2 = 1 / (y * (1 - y)) := by
  field_simp
  ring

/-- The value of p that makes the energy condition an equality at position y, namely y² divided by the rise in reduced capacitance, equals y(1 − y). -/
theorem drive_parameter_at_equality_in_energy_condition (y : ℝ) (hy : 0 < y) (hne : 1 / (1 - y) - 1 ≠ 0) (hne1 : 1 - y ≠ 0) :
    y ^ 2 / (1 / (1 - y) - 1) = y * (1 - y) := by
  grind

/-- The value of p that makes the force condition an equality at position y, namely 2y divided by the derivative of the reduced capacitance with respect to y, equals 2y(1 − y)². -/
theorem drive_parameter_at_equality_in_force_condition (y : ℝ) (hy : 0 < y) (hne : deriv (fun y ↦ 1 / (1 - y)) y ≠ 0) (hne1 : 1 - y ≠ 0) :
    2 * y / deriv (fun y ↦ 1 / (1 - y)) y = 2 * y * (1 - y) ^ 2 := by
  have hder : HasDerivAt (fun y ↦ 1 / (1 - y)) _ y :=
    (hasDerivAt_const _ 1).fun_div ((hasDerivAt_id' _).const_sub 1) hne1
  rw [hder.deriv]
  field_simp
  ring

/-- With y the reduced contact travel and p = 2y(1 − y)², the value that makes the force condition an equality at the contact, the expression for W/(k·x_c²) equals 2(1 − y). -/
theorem stroke_energy_when_forces_balance_at_contact (y : ℝ) (hy : 0 < y) (hne : 1 - y ≠ 0) :
    2 * y * (1 - y) ^ 2 * (1 / (1 - y) - 1) / y ^ 2 = 2 * (1 - y) := by
  field_simp
  ring

end ParallelPlateElectrostaticRelayClosingConditions
